import Mathlib

/-!
# Energy-delay elasticities of supply voltage and gate width

A datapath is a chain of identical logic stages, each driving a fixed wire capacitance and a gate capacitance proportional to gate width. The supply voltage is v, the threshold voltage vt, and u is the ratio of gate to wire capacitance. The drive current is proportional to gate width times (v − vt)^al, with al a constant exponent. The energy per operation E is then proportional to (1 + u)·v², and the delay D to (1 + 1/u)·v/(v − vt)^al.

The elasticity of a design variable x is −(∂ln E/∂ln x)/(∂ln D/∂ln x), with the other variable fixed. For the supply voltage it is 2(v − vt)/((al − 1)·v + vt). The symbol n is a prescribed value of this elasticity, and etas is the capacitance ratio that equals it.
-/

open Real

namespace EnergyDelayElasticitiesOfSupplyVoltage

/-- The derivative of the supply-voltage elasticity with respect to the supply voltage v is 2·al·vt/((al − 1)·v + vt)². -/
theorem deriv_supply_elasticity (v vt al : ℝ) (hv : 0 < v) (hvt : 0 < vt) (hal : 0 < al) (hne : (al - 1) * v + vt ≠ 0)
    (hne1 : ((al - 1) * v + vt) ^ 2 ≠ 0) :
    deriv (fun v ↦ 2 * (v - vt) / ((al - 1) * v + vt)) v = 2 * al * vt / ((al - 1) * v + vt) ^ 2 := by
  have hder : HasDerivAt (fun v ↦ 2 * (v - vt) / ((al - 1) * v + vt)) _ v :=
    (((hasDerivAt_id' _).sub_const vt).const_mul 2).fun_div (((hasDerivAt_id' _).const_mul (al - 1)).add_const vt) hne
  rw [hder.deriv]
  ring

/-- At the supply voltage (2 + n)·vt/(2 − n·(al − 1)), the supply-voltage elasticity equals n. -/
theorem supply_elasticity_eq_n_at_voltage (vt al n : ℝ) (hvt : 0 < vt) (hal : 0 < al) (hn : 0 < n)
    (hne : (al - 1) * ((2 + n) * vt / (2 - n * (al - 1))) + vt ≠ 0)
    (hne1 : 2 - n * (al - 1) ≠ 0) :
    2 * ((2 + n) * vt / (2 - n * (al - 1)) - vt) / ((al - 1) * ((2 + n) * vt / (2 - n * (al - 1))) + vt) = n := by
  grind

/-- The elasticity of gate width, computed from the u-dependent factors 1 + u of the energy and 1 + 1/u of the delay, equals the gate-to-wire capacitance ratio u. -/
theorem gate_width_elasticity_eq_capacitance_ratio (u : ℝ) (hu : 0 < u) (hne : deriv (fun u ↦ log (1 + 1 / u)) u ≠ 0) :
    (-deriv (fun u ↦ log (1 + u)) u) / deriv (fun u ↦ log (1 + 1 / u)) u = u := by
  have hder1 : HasDerivAt (fun u ↦ log (1 + u)) _ u :=
    ((hasDerivAt_id' _).const_add 1).log (by positivity)
  have hder2 : HasDerivAt (fun u ↦ log (1 + 1 / u)) _ u :=
    (((hasDerivAt_const _ 1).fun_div (hasDerivAt_id' _) (by positivity)).const_add 1).log (by positivity)
  rw [hder1.deriv, hder2.deriv]
  field_simp
  ring

/-- If the gate-to-wire capacitance ratio equals the supply-voltage elasticity, the energy factor (1 + etas)·v² becomes v²·((al + 1)·v − vt)/((al − 1)·v + vt). -/
theorem energy_factor_at_equal_elasticities (v vt al etas : ℝ) (hv : 0 < v) (hvt : 0 < vt) (hal : 0 < al)
    (hne : (al - 1) * v + vt ≠ 0) (eetas : etas = 2 * (v - vt) / ((al - 1) * v + vt)) :
    (1 + etas) * v ^ 2 = v ^ 2 * ((al + 1) * v - vt) / ((al - 1) * v + vt) := by
  subst eetas
  grind

end EnergyDelayElasticitiesOfSupplyVoltage
